import Mathlib

/-!
# High-frequency satellite coefficient of a weakly damped laser line

A single-mode semiconductor laser has a damped resonance between photons and carriers, with angular frequency ω_R and damping rate γ < 2ω_R. The gain depends on the carrier number alone, the only noise is white, circular spontaneous emission noise, and the carrier and relative amplitude fluctuations are small enough for linear equations.

For delays τ > 0, the logarithm of the normalised field correlation contains a term b₊ exp((−γ/2 + iΩ)τ), with Ω = √(ω_R² − γ²/4). It gives rise to the first satellite on the high-frequency side of the optical line.

The theorems concern r = (4γ/Q) Re b₊, where Q is the two-sided spectral density of each of the two real noise terms, which drive the log-amplitude and the phase. In them, al is the linewidth enhancement factor, positive when extra carriers raise the optical frequency, and dl is the damping angle, with sin dl = γ/(2ω_R).
-/

open Real

namespace HighFrequencySatelliteCoefficientOfA

/-- For al > 0, the expression for the scaled satellite coefficient r takes the value 1 + al² at zero damping angle. -/
theorem scaled_upper_satellite_coefficient_at_zero_damping_angle (al : ℝ) (hal : 0 < al) (hne : cos 0 ≠ 0) :
    (al ^ 2 * cos (3 * 0) - 4 * al * sin 0 * cos (2 * 0) + 4 * (sin 0) ^ 2 * cos 0 + cos 0) / cos 0 = 1 + al ^ 2 := by
  simp
  ring

/-- For al > 0, the derivative of the scaled satellite coefficient r with respect to the damping angle dl, at dl = 0, is −4 al. -/
theorem deriv_scaled_upper_satellite_coefficient_at_zero_damping_angle (al : ℝ) (hal : 0 < al) (hne : cos 0 ≠ 0) :
    deriv (fun dl ↦ (al ^ 2 * cos (3 * dl) - 4 * al * sin dl * cos (2 * dl) + 4 * (sin dl) ^ 2 * cos dl + cos dl) / cos dl) 0 = (-4) * al := by
  have hder : HasDerivAt (fun dl ↦ (al ^ 2 * cos (3 * dl) - 4 * al * sin dl * cos (2 * dl) + 4 * (sin dl) ^ 2 * cos dl + cos dl) / cos dl) _ 0 :=
    ((((((hasDerivAt_id' _).const_mul 3).cos.const_mul (al ^ 2)).fun_sub (((hasDerivAt_id' _).sin.const_mul (4 * al)).fun_mul ((hasDerivAt_id' _).const_mul 2).cos)).fun_add ((((hasDerivAt_id' _).sin.fun_pow 2).const_mul 4).fun_mul (hasDerivAt_id' _).cos)).fun_add (hasDerivAt_id' _).cos).fun_div (hasDerivAt_id' _).cos (by positivity)
  rw [hder.deriv]
  norm_num

end HighFrequencySatelliteCoefficientOfA
